import Mathlib

/-!
# The Hückel characteristic polynomial of naphthalene

In Hückel theory, naphthalene is a graph of ten atoms forming two fused hexagons, with a common Coulomb integral α and resonance integral β. Its orbital energies are α + βx, where x is a root of the zero-field characteristic polynomial PG. Pref is the matching polynomial, the part of PG without circuit terms. There are three circuits, the two hexagons and the perimeter, and any two share atoms. Each adds to Pref −2 times the characteristic polynomial of the graph left after deleting its atoms. Deleting a hexagon leaves a four-atom chain with polynomial uu = x⁴ − 3x² + 1; deleting the perimeter leaves the empty graph, with polynomial 1. The symbol vv denotes x⁴ − 7x² + 9. The theorems take the explicit polynomials as hypotheses and are stated for real x > 0, the range containing the occupied levels.
-/

open Real

namespace TheHCkelCharacteristicPolynomialOf

/-- The matching polynomial of naphthalene, plus −2·uu for each of the two hexagons and −2 for the perimeter, equals the zero-field characteristic polynomial: Pref − 4·uu − 2 = PG. -/
theorem naphthalene_matching_poly_plus_circuit_terms_eq_char_poly (x PG Pref uu : ℝ) (hx : 0 < x)
    (ePG : PG = x ^ 10 - 11 * x ^ 8 + 41 * x ^ 6 - 65 * x ^ 4 + 43 * x ^ 2 - 9)
    (ePref : Pref = x ^ 10 - 11 * x ^ 8 + 41 * x ^ 6 - 61 * x ^ 4 + 31 * x ^ 2 - 3)
    (euu : uu = x ^ 4 - 3 * x ^ 2 + 1) :
    Pref - 4 * uu - 2 = PG := by
  subst euu ePref ePG
  ring

/-- The zero-field characteristic polynomial of naphthalene factorises as PG = (x² − 1)(x⁴ − 3x² + 1)(x⁴ − 7x² + 9). -/
theorem naphthalene_char_poly_factorization (x PG uu vv : ℝ) (hx : 0 < x)
    (ePG : PG = x ^ 10 - 11 * x ^ 8 + 41 * x ^ 6 - 65 * x ^ 4 + 43 * x ^ 2 - 9)
    (euu : uu = x ^ 4 - 3 * x ^ 2 + 1) (evv : vv = x ^ 4 - 7 * x ^ 2 + 9) :
    (x ^ 2 - 1) * uu * vv = PG := by
  subst evv euu ePG
  ring

end TheHCkelCharacteristicPolynomialOf
